import Mathlib

/-!
# Gradient coefficients of the kinetic energy and the Lindhard response of an electron gas

A uniform, spin-unpolarised electron gas at zero temperature responds to a weak static potential. Its noninteracting kinetic-energy kernel, 1/(Ns·F(x)) with F the Lindhard function, is compared with that of the Thomas–Fermi plus λ times von Weizsäcker functional.

Here hb is ħ, ms the electron mass, kf the Fermi wave number, nb = kf³/(3π²) the mean density, Ns = ms·kf/(π²hb²) the Fermi-level density of states per volume (both spins), q the perturbation's wave number, and x = q/(2kf). An electron's wave-vector component along the perturbation's wave vector is kf·t.

For one Fourier mode, Kk is the kinetic kernel, uu the Hartree kernel e²/(ε₀q²), and vv and dn are the potential-energy and density-change amplitudes, taken real. For an empty-core pseudopotential, rr is the distance from the ion's centre and eta the decay constant of the convergence factor exp(−eta·rr).
-/

open Real

namespace GradientCoefficientsOfTheKineticEnergy

/-- The factors collected in front of the integral for minus the response function, when the Fermi sphere is sliced perpendicular to the perturbation's wave vector, combine to Ns/(4x). -/
theorem lindhard_prefactor_eq_density_of_states_div_four_x (x hb ms kf Ns : ℝ) (hx : 0 < x) (hhb : 0 < hb) (hms : 0 < ms) (hkf : 0 < kf)
    (eNs : Ns = ms * kf / (π ^ 2 * hb ^ 2)) :
    8 * ms / hb ^ 2 * π * kf ^ 3 / (2 * π) ^ 3 / (4 * kf ^ 2 * x) = Ns / (4 * x) := by
  subst eNs
  field_simp
  ring

/-- Away from t = −x, the Lindhard integrand (1 − t²)/(x + t) splits into the pole term (1 − x²)/(x + t) and the linear part x − t. -/
theorem lindhard_integrand_eq_pole_plus_linear_part (x t : ℝ) (hx : 0 < x) (hne : x + t ≠ 0) :
    (1 - t ^ 2) / (x + t) = (1 - x ^ 2) / (x + t) + x - t := by
  field_simp
  ring

/-- The Thomas–Fermi kernel hb²kf²/(3·ms·nb) equals 1/Ns, the inverse of the density of states at the Fermi level. -/
theorem thomas_fermi_kernel_eq_inverse_density_of_states (hb ms kf Ns nb : ℝ) (hhb : 0 < hb) (hms : 0 < ms) (hkf : 0 < kf)
    (eNs : Ns = ms * kf / (π ^ 2 * hb ^ 2)) (enb : nb = kf ^ 3 / (3 * π ^ 2)) :
    hb ^ 2 * kf ^ 2 / (3 * ms * nb) = 1 / Ns := by
  subst enb eNs
  field_simp

/-- The full von Weizsäcker kernel hb²q²/(4·ms·nb) equals 3x²/Ns, with x = q/(2kf). -/
theorem weizsaecker_kernel_in_reduced_wave_number (q hb ms kf Ns nb : ℝ) (hq : 0 < q) (hhb : 0 < hb) (hms : 0 < ms) (hkf : 0 < kf)
    (eNs : Ns = ms * kf / (π ^ 2 * hb ^ 2)) (enb : nb = kf ^ 3 / (3 * π ^ 2)) :
    hb ^ 2 * q ^ 2 / (4 * ms * nb) = 3 * (q / (2 * kf)) ^ 2 / Ns := by
  subst enb eNs
  field_simp
  ring

/-- With the gradient coefficient g = hb²/(72·ms·nb), one ninth of the von Weizsäcker coefficient, the kernel 2g·q² equals x²/(3Ns), with x = q/(2kf). -/
theorem one_ninth_weizsaecker_kernel_in_reduced_wave_number (q hb ms kf Ns nb : ℝ) (hq : 0 < q) (hhb : 0 < hb) (hms : 0 < ms) (hkf : 0 < kf)
    (eNs : Ns = ms * kf / (π ^ 2 * hb ^ 2)) (enb : nb = kf ^ 3 / (3 * π ^ 2)) :
    2 * hb ^ 2 / (72 * ms * nb) * q ^ 2 = (q / (2 * kf)) ^ 2 / (3 * Ns) := by
  subst enb eNs
  field_simp
  ring

/-- The ratio of 8x⁴/45 to x²/3, the quartic and quadratic terms in the small-x expansion of 1/F, is 8x²/15. -/
theorem ratio_of_quartic_to_quadratic_kernel_term (x : ℝ) (hx : 0 < x) :
    8 * x ^ 4 / 45 / (x ^ 2 / 3) = 8 * x ^ 2 / 15 := by
  field_simp
  ring

/-- The product of 1 − x²/3, the upper bound used for F at 0 < x ≤ 1, and 1 + x²/3, the λ = 1/9 kernel in units of 1/Ns, equals 1 − x⁴/9. -/
theorem lindhard_upper_bound_times_one_ninth_kernel (x : ℝ) (hx : 0 < x) :
    (1 - x ^ 2 / 3) * (1 + x ^ 2 / 3) = 1 - x ^ 4 / 9 := by
  ring

/-- The product of 1 − x²/2, the lower bound used for F at 0 < x ≤ 1, and 1 + 3x², the λ = 1 kernel in units of 1/Ns, equals 1 + x²(5 − 3x²)/2. -/
theorem lindhard_lower_bound_times_lambda_one_kernel (x : ℝ) (hx : 0 < x) :
    (1 - x ^ 2 / 2) * (1 + 3 * x ^ 2) = 1 + x ^ 2 * (5 - 3 * x ^ 2) / 2 := by
  ring

/-- For positive kinetic and Hartree kernels, the derivative of the mode energy (Kk + uu)·dn²/2 + vv·dn with respect to dn vanishes at dn = −vv/(Kk + uu). -/
theorem mode_energy_stationary_at_screened_density (Kk uu vv : ℝ) (hKk : 0 < Kk) (huu : 0 < uu) :
    deriv (fun dn ↦ (Kk + uu) * dn ^ 2 / 2 + vv * dn) ((-vv) / (Kk + uu)) = 0 := by
  have hder : HasDerivAt (fun dn ↦ (Kk + uu) * dn ^ 2 / 2 + vv * dn) _ ((-vv) / (Kk + uu)) :=
    ((((hasDerivAt_id' _).fun_pow 2).const_mul (Kk + uu)).div_const 2).fun_add ((hasDerivAt_id' _).const_mul vv)
  rw [hder.deriv]
  grind

/-- At the density amplitude dn = −vv/(Kk + uu), the mode energy (Kk + uu)·dn²/2 + vv·dn equals −vv²/(2(Kk + uu)). -/
theorem mode_energy_value_at_screened_density (Kk uu vv : ℝ) (hKk : 0 < Kk) (huu : 0 < uu) :
    (Kk + uu) * ((-vv) / (Kk + uu)) ^ 2 / 2 + vv * ((-vv) / (Kk + uu)) = (-vv ^ 2) / (2 * (Kk + uu)) := by
  field_simp
  ring

/-- The derivative of exp(−eta·rr)·(eta·sin(q·rr) + q·cos(q·rr))/(eta² + q²) with respect to rr is −exp(−eta·rr)·sin(q·rr). This is minus the damped sine in the radial Fourier integral of the empty-core potential. -/
theorem empty_core_radial_integrand_antiderivative (q eta rr : ℝ) (hq : 0 < q) (heta : 0 < eta) (hrr : 0 < rr) :
    deriv (fun rr ↦ exp ((-eta) * rr) * (eta * sin (q * rr) + q * cos (q * rr)) / (eta ^ 2 + q ^ 2)) rr = (-exp ((-eta) * rr)) * sin (q * rr) := by
  have hder : HasDerivAt (fun rr ↦ exp ((-eta) * rr) * (eta * sin (q * rr) + q * cos (q * rr)) / (eta ^ 2 + q ^ 2)) _ rr :=
    (((hasDerivAt_id' _).const_mul (-eta)).exp.fun_mul ((((hasDerivAt_id' _).const_mul q).sin.const_mul eta).fun_add (((hasDerivAt_id' _).const_mul q).cos.const_mul q))).div_const (eta ^ 2 + q ^ 2)
  rw [hder.deriv]
  field_simp
  ring

end GradientCoefficientsOfTheKineticEnergy
